import Mathlib

/-!
# Chains without photoacid generator or acid in a random copolymer

A linear random copolymer consists of hydroxystyrene and a bound photoacid generator. Each repeat unit is a generator with probability f, independently of the other units and of chain length; q = 1−f. After each unit a chain continues with probability p. This gives the most-probable length distribution Pₙ = (1−p)pⁿ⁻¹ for n ≥ 1, with number-average length X = 1/(1−p) and generating function G(z) = (1−p)z/(1−pz). The number fraction of chains without a generator is gs = (1−f)(1−p)/(1−p(1−f)).

On uniform exposure to light, each generator converts independently with probability phi and forms one acid group on its own chain; chains neither break nor join. The number fraction of chains on which no acid has formed is gEs = (1−f·phi)/(1+(X−1)·f·phi).
-/

open Real

namespace ChainsWithoutPhotoacidGeneratorOrAcid

/-- The probability P₉/X that a randomly chosen repeat unit has 3 units on its left and 5 on its right equals the product of (1−p)p³ and (1−p)p⁵. -/
theorem arm_probability_factorizes_for_three_and_five_units (p X : ℝ) (hp : 0 < p) (hne : 1 - p ≠ 0) (hne1 : X ≠ 0) (eX : X = 1 / (1 - p)) :
    (1 - p) * p ^ 8 / X = (1 - p) * p ^ 3 * ((1 - p) * p ^ 5) := by
  subst eX
  field_simp

/-- The derivative of the most-probable generating function G(z) at z = 1 equals the number-average chain length X. -/
theorem generating_function_deriv_at_one_eq_mean_length (p X : ℝ) (hp : 0 < p) (hne : 1 - p ≠ 0) (hne1 : 1 - p * 1 ≠ 0) (eX : X = 1 / (1 - p)) :
    deriv (fun z ↦ (1 - p) * z / (1 - p * z)) 1 = X := by
  subst eX
  have hder : HasDerivAt (fun z ↦ (1 - p) * z / (1 - p * z)) _ 1 :=
    ((hasDerivAt_id' _).const_mul (1 - p)).fun_div (((hasDerivAt_id' _).const_mul p).const_sub 1) (by positivity)
  rw [hder.deriv]
  field_simp
  ring

/-- The most-probable generating function at q = 1−f equals gs, the number fraction of chains without a generator. -/
theorem generating_function_at_q_eq_generator_free_fraction (f p gs q : ℝ) (hf : 0 < f) (hp : 0 < p) (hne : 1 - p * (1 - f) ≠ 0)
    (hne1 : 1 - p * q ≠ 0) (egs : gs = (1 - f) * (1 - p) / (1 - p * (1 - f)))
    (eq : q = 1 - f) :
    (1 - p) * q / (1 - p * q) = gs := by
  subst eq egs
  ring

/-- The most-probable generating function at 1−f·phi equals gEs, the number fraction of chains without acid, written in terms of the mean length X. -/
theorem generating_function_eq_acid_free_fraction (f p phi X gEs : ℝ) (hf : 0 < f) (hp : 0 < p) (hphi : 0 < phi) (hne : 1 - p ≠ 0)
    (hne1 : 1 + (X - 1) * f * phi ≠ 0) (hne2 : 1 - p * (1 - f * phi) ≠ 0)
    (eX : X = 1 / (1 - p)) (egEs : gEs = (1 - f * phi) / (1 + (X - 1) * f * phi)) :
    (1 - p) * (1 - f * phi) / (1 - p * (1 - f * phi)) = gEs := by
  subst egEs eX
  grind

/-- At fixed f and p, the derivative of the number fraction of chains without acid with respect to the conversion probability phi is −f·X/(1+(X−1)·f·phi)². -/
theorem acid_free_fraction_deriv_wrt_conversion (f p phi X : ℝ) (hf : 0 < f) (hp : 0 < p) (hphi : 0 < phi) (hne : 1 - p ≠ 0)
    (hne1 : 1 + (1 / (1 - p) - 1) * f * phi ≠ 0) (hne2 : (1 + (X - 1) * f * phi) ^ 2 ≠ 0)
    (eX : X = 1 / (1 - p)) :
    deriv (fun phi ↦ (1 - f * phi) / (1 + (1 / (1 - p) - 1) * f * phi)) phi = (-f) * X / (1 + (X - 1) * f * phi) ^ 2 := by
  subst eX
  have hder : HasDerivAt (fun phi ↦ (1 - f * phi) / (1 + (1 / (1 - p) - 1) * f * phi)) _ phi :=
    (((hasDerivAt_id' _).const_mul f).const_sub 1).fun_div (((hasDerivAt_id' _).const_mul ((1 / (1 - p) - 1) * f)).const_add 1) hne1
  rw [hder.deriv]
  ring

/-- At full conversion, phi = 1, the number fraction of chains without acid equals gs, the number fraction of chains without a generator. -/
theorem acid_free_fraction_at_full_conversion_eq_generator_free_fraction (f p gs : ℝ) (hf : 0 < f) (hp : 0 < p) (hne : 1 - p * (1 - f) ≠ 0)
    (hne1 : 1 + (1 / (1 - p) - 1) * f * 1 ≠ 0) (hne2 : 1 - p ≠ 0)
    (egs : gs = (1 - f) * (1 - p) / (1 - p * (1 - f))) :
    (1 - f * 1) / (1 + (1 / (1 - p) - 1) * f * 1) = gs := by
  subst egs
  field_simp
  ring

end ChainsWithoutPhotoacidGeneratorOrAcid
